import Mathlib

/-!
# Series resistance in a direct-coupled GaN inverter

An inverter has an enhancement driver and a depletion load whose gate is tied to the output. Each square-law channel carries current kj/2, with gain factor k and normalised current j. A resistance r in series with each source and drain drops th·j/2, where th = kr is common to both transistors.

g is the terminal gate overdrive (gate-source voltage minus threshold), y the terminal drain-source voltage, and jlin the linear-region j. The load's threshold is −Ds, and w is supply minus output voltage. The saturated load carries j = s², with s = 2Ds/(1+√(1+2·th·Ds)).

At the upper input level (transfer slope −1, driver linear), xp is the input voltage minus the driver's threshold, vp is the output voltage, and p = 2xp−vp. The slope condition there, 3vp = p(1+th·p), is taken as a premise.
-/

open Real

namespace SeriesResistanceInADirectCoupled

/-- The normalised current jlin = y(2g − y)/(1 + th(2g − y)) satisfies the linear-region square law with the channel's overdrive g − th·jlin/2 and drain-source voltage y − th·jlin. -/
theorem linear_current_satisfies_square_law_at_channel_voltages (g y th jlin : ℝ) (hg : 0 < g) (hy : 0 < y) (hth : 0 < th)
    (hne : 1 + th * (2 * g - y) ≠ 0)
    (ejlin : jlin = y * (2 * g - y) / (1 + th * (2 * g - y))) :
    jlin = (y - th * jlin) * (2 * (g - th * jlin / 2) - (y - th * jlin)) := by
  subst ejlin
  grind

/-- At fixed terminal voltages, the derivative of the normalised linear-region current with respect to th at th = 0 is −y(2g − y)². -/
theorem linear_current_first_order_coefficient (g y : ℝ) (hg : 0 < g) (hy : 0 < y) (hne : 1 + 0 * (2 * g - y) ≠ 0) :
    deriv (fun th ↦ y * (2 * g - y) / (1 + th * (2 * g - y))) 0 = (-y) * (2 * g - y) ^ 2 := by
  have hder : HasDerivAt (fun th ↦ y * (2 * g - y) / (1 + th * (2 * g - y))) _ 0 :=
    (hasDerivAt_const _ (y * (2 * g - y))).fun_div (((hasDerivAt_id' _).mul_const (2 * g - y)).const_add 1) (by positivity)
  rw [hder.deriv]
  ring

/-- The derivative of s, the square root of the saturated load's normalised current, with respect to th at th = 0 is −Ds²/2. -/
theorem sqrt_saturated_load_current_first_order_coefficient (Ds : ℝ) (hDs : 0 < Ds) (hne : 1 + √(1 + 2 * 0 * Ds) ≠ 0) :
    deriv (fun th ↦ 2 * Ds / (1 + √(1 + 2 * th * Ds))) 0 = (-Ds ^ 2) / 2 := by
  have hder : HasDerivAt (fun th ↦ 2 * Ds / (1 + √(1 + 2 * th * Ds))) _ 0 :=
    (hasDerivAt_const _ (2 * Ds)).fun_div ((((((hasDerivAt_id' _).const_mul 2).mul_const Ds).const_add 1).sqrt (by positivity)).const_add 1) (by positivity)
  rw [hder.deriv]
  simp
  ring

/-- The derivative of the saturated load's normalised current s² with respect to th at th = 0 is −Ds³. -/
theorem saturated_load_current_first_order_coefficient (Ds : ℝ) (hDs : 0 < Ds) (hne : 1 + √(1 + 2 * 0 * Ds) ≠ 0) :
    deriv (fun th ↦ (2 * Ds / (1 + √(1 + 2 * th * Ds))) ^ 2) 0 = -Ds ^ 3 := by
  have hder : HasDerivAt (fun th ↦ (2 * Ds / (1 + √(1 + 2 * th * Ds))) ^ 2) _ 0 :=
    ((hasDerivAt_const _ (2 * Ds)).fun_div ((((((hasDerivAt_id' _).const_mul 2).mul_const Ds).const_add 1).sqrt (by positivity)).const_add 1) (by positivity)).fun_pow 2
  rw [hder.deriv]
  simp
  ring

/-- Given the slope condition vp = p(1 + th·p)/3 and xp = (p + vp)/2, the driver's normalised linear-region current equals p²/3. -/
theorem driver_current_at_upper_input_level (p th vp xp : ℝ) (hp : 0 < p) (hth : 0 < th) (hne : 1 + th * (2 * xp - vp) ≠ 0)
    (evp : vp = p * (1 + th * p) / 3) (exp : xp = (p + vp) / 2) :
    vp * (2 * xp - vp) / (1 + th * (2 * xp - vp)) = p ^ 2 / 3 := by
  subst exp evp
  grind

/-- With q = 2Ds − w, the load's normalised linear-region current to first order in th, wq − th·wq², has derivative q − w − th(q² − 2wq) with respect to w. -/
theorem slope_of_first_order_linear_load_current (w th Ds : ℝ) (hw : 0 < w) (hth : 0 < th) (hDs : 0 < Ds) :
    deriv (fun w ↦ w * (2 * Ds - w) - th * w * (2 * Ds - w) ^ 2) w = 2 * Ds - w - w - th * ((2 * Ds - w) ^ 2 - 2 * w * (2 * Ds - w)) := by
  have hder : HasDerivAt (fun w ↦ w * (2 * Ds - w) - th * w * (2 * Ds - w) ^ 2) _ w :=
    ((hasDerivAt_id' _).fun_mul ((hasDerivAt_id' _).const_sub (2 * Ds))).fun_sub (((hasDerivAt_id' _).const_mul th).fun_mul (((hasDerivAt_id' _).const_sub (2 * Ds)).fun_pow 2))
  rw [hder.deriv]
  ring

end SeriesResistanceInADirectCoupled
